import Mathlib

/-!
# Evaporative self-cooling of a precursor source

Carrier gas leaves a liquid saturated with dilute vapour. A bath at temperature T_b supplies the constant vaporisation enthalpy H through conductance G; gas heat is neglected. The output n₀ for liquid at T_b is proportional to carrier flow. Linearising the Clausius–Clapeyron vapour pressure in the cooling θ (T_b minus liquid temperature) gives the steady output n=n₀/(1+B), where B=n₀H²/(GRT_b²) and R is the gas constant.

In the vapour-pressure slope, y is temperature, q=H/R and b=T_b. In the flow, conductance and enthalpy responses, q is the factor multiplying that quantity; there and for two sources, b=B of the original source. In the bath response, y=T_b, q=H/R, pT=exp(−q/y), bT=B, and b=n₀R/(G·pT) is constant. In the transient, t is time, Cs the heat capacity of liquid and container, Gs=G, Hs=H, ns=n₀, sl=H/(RT_b²) and Bs=B; thi, tht and thf are the initial, current and steady cooling.
-/

open Real

namespace EvaporativeSelfCoolingOfAPrecursor

/-- The Clausius–Clapeyron vapour pressure, divided by its value at the bath temperature, has the temperature derivative H/(RT_b²) at T_b. -/
theorem relative_vapour_pressure_slope_at_bath_temperature (q b : ℝ) (hq : 0 < q) (hb : 0 < b) :
    deriv (fun y ↦ exp ((-q) * (1 / y - 1 / b))) b = q / b ^ 2 := by
  have hder : HasDerivAt (fun y ↦ exp ((-q) * (1 / y - 1 / b))) _ b :=
    ((((hasDerivAt_const _ 1).fun_div (hasDerivAt_id' _) (by positivity)).sub_const (1 / b)).const_mul (-q)).exp
  rw [hder.deriv]
  simp
  ring

/-- When the carrier flow is multiplied by q, the linearised model gives n/n₀ = q/(1+Bq), with n₀ and B at their original values. The logarithm of this ratio has the derivative 1/(1+B) with respect to q at q = 1. -/
theorem log_output_response_to_flow (b : ℝ) (hb : 0 < b) :
    deriv (fun q ↦ log (q / (1 + b * q))) 1 = 1 / (1 + b) := by
  have hder : HasDerivAt (fun q ↦ log (q / (1 + b * q))) _ 1 :=
    ((hasDerivAt_id' _).fun_div (((hasDerivAt_id' _).const_mul b).const_add 1) (by positivity)).log (by positivity)
  rw [hder.deriv]
  field_simp
  ring

/-- When the heat conductance is multiplied by q, the linearised model gives n/n₀ = 1/(1+B/q). The logarithm of this ratio has the derivative B/(1+B) with respect to q at q = 1. -/
theorem log_output_response_to_conductance (b : ℝ) (hb : 0 < b) :
    deriv (fun q ↦ log (1 / (1 + b / q))) 1 = b / (1 + b) := by
  have hder : HasDerivAt (fun q ↦ log (1 / (1 + b / q))) _ 1 :=
    ((hasDerivAt_const _ 1).fun_div (((hasDerivAt_const _ b).fun_div (hasDerivAt_id' _) (by positivity)).const_add 1) (by positivity)).log (by positivity)
  rw [hder.deriv]
  field_simp
  ring

/-- When the vaporisation enthalpy is multiplied by q at fixed vapour pressure at T_b, the linearised model gives n/n₀ = 1/(1+Bq²). The logarithm of this ratio has the derivative −2B/(1+B) with respect to q at q = 1. -/
theorem log_output_response_to_enthalpy (b : ℝ) (hb : 0 < b) :
    deriv (fun q ↦ log (1 / (1 + b * q ^ 2))) 1 = (-2) * b / (1 + b) := by
  have hder : HasDerivAt (fun q ↦ log (1 / (1 + b * q ^ 2))) _ 1 :=
    ((hasDerivAt_const _ 1).fun_div ((((hasDerivAt_id' _).fun_pow 2).const_mul b).const_add 1) (by positivity)).log (by positivity)
  rw [hder.deriv]
  field_simp
  ring

/-- With both n₀ and B depending on the bath temperature, the logarithm of the linearised output, taken up to a constant factor, has the derivative (H/(RT_b²) + 2B/T_b)/(1+B) with respect to T_b. -/
theorem log_output_response_to_bath_temperature (y q b pT bT : ℝ) (hy : 0 < y) (hq : 0 < q) (hb : 0 < b) (epT : pT = exp ((-q) / y))
    (ebT : bT = b * pT * q ^ 2 / y ^ 2) :
    deriv (fun y ↦ log (exp ((-q) / y) / (1 + b * exp ((-q) / y) * q ^ 2 / y ^ 2))) y = (q / y ^ 2 + 2 * bT / y) / (1 + bT) := by
  subst ebT epT
  have hder : HasDerivAt (fun y ↦ log (exp ((-q) / y) / (1 + b * exp ((-q) / y) * q ^ 2 / y ^ 2))) _ y :=
    (((hasDerivAt_const _ (-q)).fun_div (hasDerivAt_id' _) (by positivity)).exp.fun_div ((((((hasDerivAt_const _ (-q)).fun_div (hasDerivAt_id' _) (by positivity)).exp.const_mul b).mul_const (q ^ 2)).fun_div ((hasDerivAt_id' _).fun_pow 2) (by positivity)).const_add 1) (by positivity)).log (by positivity)
  rw [hder.deriv]
  field_simp
  ring

/-- For two identical sources in the linearised model, the relative shortfall below n₀ in parallel, B/(2+B), minus that in series, (B/(1+B))², equals B/((2+B)(1+B)²). -/
theorem parallel_minus_series_shortfall (b : ℝ) (hb : 0 < b) :
    b / (2 + b) - (b / (1 + b)) ^ 2 = b / ((2 + b) * (1 + b) ^ 2) := by
  field_simp
  ring

/-- A cooling θ that relaxes exponentially from its initial value to Hn₀/(G(1+B)), at the rate G(1+B)/Cs, satisfies the linearised heat balance Cs·dθ/dt = Hn₀(1 − sl·θ) − Gθ for t > 0. -/
theorem exponential_relaxation_solves_transient_heat_balance (t Cs Gs Hs ns sl thi Bs thf tht : ℝ) (ht : 0 < t) (hCs : 0 < Cs) (hGs : 0 < Gs)
    (hHs : 0 < Hs) (hns : 0 < ns) (hsl : 0 < sl) (hthi : 0 < thi)
    (eBs : Bs = ns * Hs * sl / Gs) (ethf : thf = Hs * ns / (Gs * (1 + Bs)))
    (etht : tht = thf + (thi - thf) * exp ((-t) * Gs * (1 + Bs) / Cs)) :
    Cs * deriv (fun t ↦ Hs * ns / (Gs * (1 + ns * Hs * sl / Gs)) + (thi - Hs * ns / (Gs * (1 + ns * Hs * sl / Gs))) * exp ((-t) * Gs * (1 + ns * Hs * sl / Gs) / Cs)) t = Hs * ns * (1 - sl * tht) - Gs * tht := by
  subst etht ethf eBs
  have hder : HasDerivAt (fun t ↦ Hs * ns / (Gs * (1 + ns * Hs * sl / Gs)) + (thi - Hs * ns / (Gs * (1 + ns * Hs * sl / Gs))) * exp ((-t) * Gs * (1 + ns * Hs * sl / Gs) / Cs)) _ t :=
    (((((hasDerivAt_id' _).fun_neg.mul_const Gs).mul_const (1 + ns * Hs * sl / Gs)).div_const Cs).exp.const_mul (thi - Hs * ns / (Gs * (1 + ns * Hs * sl / Gs)))).const_add (Hs * ns / (Gs * (1 + ns * Hs * sl / Gs)))
  rw [hder.deriv]
  field_simp
  ring

end EvaporativeSelfCoolingOfAPrecursor
